import Mathlib

/-!
# Drain-edge field and hot-carrier lifetime of a gated transistor

An n-channel transistor in saturation has a high-field region ending at the drain edge. The potential is taken as uniform over each body cross-section, the mobile carriers drift at constant mean velocity, and the field at the saturation point is negligible. The potential above the saturation point then decays exponentially back from the drain edge, over the natural length λ.

In the first theorem, s is the distance back from the drain edge, l is λ, and v is the potential rise U across the region.

In the second, s is the body thickness and l = ε_s t_ox/(g ε_ox), so λ = √(l·s), with body and insulator permittivities ε_s and ε_ox, insulator thickness t_ox and gate factor g. Electrons do damage after gaining energy φ without collision in the drain-edge field. With mean free path L and elementary charge q, v = φ/(q L U), and the log lifetime is v·√(l·s) plus a constant.
-/

open Real

namespace DrainEdgeFieldAndHotCarrier

/-- For the exponential potential profile, the magnitude of the longitudinal field at the drain edge is the potential rise divided by the natural length. -/
theorem drain_edge_field_eq_potential_rise_div_natural_length (l v : ℝ) (hl : 0 < l) (hv : 0 < v) :
    -deriv (fun s ↦ v * exp ((-s) / l)) 0 = v / l := by
  have hder : HasDerivAt (fun s ↦ v * exp ((-s) / l)) _ 0 :=
    ((hasDerivAt_id' _).fun_neg.div_const l).exp.const_mul v
  rw [hder.deriv]
  simp
  ring

/-- The body thickness times the derivative of the log lifetime's thickness-dependent term with respect to thickness equals half that term. -/
theorem log_lifetime_sensitivity_to_body_thickness (s l v : ℝ) (hs : 0 < s) (hl : 0 < l) (hv : 0 < v) :
    s * deriv (fun s ↦ v * √(l * s)) s = v * √(l * s) / 2 := by
  have hder : HasDerivAt (fun s ↦ v * √(l * s)) _ s :=
    (((hasDerivAt_id' _).const_mul l).sqrt (by positivity)).const_mul v
  rw [hder.deriv]
  grind

end DrainEdgeFieldAndHotCarrier
